import Mathlib

/-!
# Gradient limit and weight balance in an analog synapse

A synapse stores a weight w between −wm and wm, with its symmetry point at w = 0. A training step requests the change u = −ηg, limited to magnitude wm, and the device carries out u − |u|w/wm. Here η is the learning rate and g = h1(w − w1) + s1·z the noisy gradient of a quadratic loss with curvature h1 and minimum at w1; z is Gaussian with mean 0 and variance 1, so s1 is the standard deviation of the gradient noise. In the limiter identity, a is the scaled gradient magnitude |g|/(h1·wm) before limiting, and b = 1/(η·h1) is the largest value the limiter lets through. For the balance, noise is taken to dominate the gradient, so the mean of |g| is replaced by s1√(2/π).
-/

open Real

namespace GradientLimitAndWeightBalanceIn

/-- The quantity a²/(4b) minus the difference a − b between the scaled gradient magnitude and its limit equals (a − 2b)²/(4b). -/
theorem limiter_gap_eq_square (a b : ℝ) (ha : 0 < a) (hb : 0 < b) :
    a ^ 2 / (4 * b) - a + b = (a - 2 * b) ^ 2 / (4 * b) := by
  field_simp
  ring

/-- At the weight w1/(1 + s1√(2/π)/(h1·wm)), the pull of the loss towards its minimum w1 is as large as the pull of the device asymmetry towards the symmetry point, with s1√(2/π) as the mean gradient magnitude. -/
theorem loss_pull_eq_asymmetry_pull (s1 h1 w1 wm : ℝ) (hs1 : 0 < s1) (hh1 : 0 < h1) (hw1 : 0 < w1) (hwm : 0 < wm) :
    h1 * (w1 - w1 / (1 + s1 * √(2 / π) / (h1 * wm))) = s1 * √(2 / π) / wm * w1 / (1 + s1 * √(2 / π) / (h1 * wm)) := by
  field_simp
  ring

end GradientLimitAndWeightBalanceIn
